import Mathlib

/-!
# Charge deficit of a split photodiode with partial spill

A split photodiode stores the photocharge of one pixel in two halves, which start empty and have the same capacity w. Of the delivered photocharge, the first half receives the constant fraction (1 + a)/2 and the second half (1 − a)/2, where a is the asymmetry of the illumination. Once the first half is full, the fraction s of its excess charge enters the second half and the fraction 1 − s is drained away. There are no other sources or losses of charge. The deficit is the delivered photocharge minus the charge stored in both halves. From the filling of the first half to that of the second, it is (1 − s)((1 + a)Q/2 − w), where Q is the delivered photocharge. The second half is full at Q = 2(1 + s)w/(1 − a + s(1 + a)).
-/

open Real

namespace ChargeDeficitOfASplitPhotodiode

/-- When the delivered photocharge equals the combined capacity 2w of the two halves, the deficit is a(1 − s)w. -/
theorem deficit_at_combined_capacity (w a s : ℝ) (hw : 0 < w) (ha : 0 < a) (hs : 0 < s) :
    (1 - s) * ((1 + a) * (2 * w) / 2 - w) = a * (1 - s) * w := by
  ring

/-- At the delivered photocharge at which the second half becomes full, the ratio of the deficit to the delivered photocharge is a(1 − s)/(1 + s). -/
theorem relative_deficit_when_second_half_full (w a s : ℝ) (hw : 0 < w) (ha : 0 < a) (hs : 0 < s)
    (hne : 2 * (1 + s) * w / (1 - a + s * (1 + a)) ≠ 0) (hne1 : 1 - a + s * (1 + a) ≠ 0) :
    (1 - s) * ((1 + a) / 2 - w / (2 * (1 + s) * w / (1 - a + s * (1 + a)))) = a * (1 - s) / (1 + s) := by
  field_simp
  ring

end ChargeDeficitOfASplitPhotodiode
